import Mathlib

/-!
# Inverse narrow-width effect: charge sharing between top oxide and trench edges

The channel of a silicon transistor is the top of a mesa between two oxide-filled trenches. The gate faces the top through a thin oxide and also couples to the two sidewalls. Top and edges are treated as separate capacitors whose field energies add, and a prescribed depletion charge is divided among them.

Per unit channel length, A is the capacitance of the top oxide, B the capacitance of one edge, and Q the magnitude of the total depletion charge. The channel width is w, and f is the length 2B/C, where C is the top-oxide capacitance per unit area, so that A = C·w. The share of the charge imaged through the top oxide is A/(A + 2B) = w/(w + f). This share multiplies the depletion-charge term of the threshold voltage.
-/

open Real

namespace InverseNarrowWidthEffectChargeSharing

/-- If the top oxide images the fraction A/(A + 2B) of the charge Q and the two edges share the rest equally, the field energy per unit channel length is Q²/(2(A + 2B)). -/
theorem field_energy_at_capacitance_weighted_charge_split (A B Q : ℝ) (hA : 0 < A) (hB : 0 < B) (hQ : 0 < Q) :
    (A / (A + 2 * B)) ^ 2 * Q ^ 2 / (2 * A) + (1 - A / (A + 2 * B)) ^ 2 * Q ^ 2 / (4 * B) = Q ^ 2 / (2 * (A + 2 * B)) := by
  field_simp
  ring

/-- At fixed f, the derivative of the top oxide's charge share w/(w + f) with respect to the channel width w is f/(w + f)². -/
theorem deriv_top_oxide_charge_share_wrt_width (w f : ℝ) (hw : 0 < w) (hf : 0 < f) :
    deriv (fun w ↦ w / (w + f)) w = f / (w + f) ^ 2 := by
  have hder : HasDerivAt (fun w ↦ w / (w + f)) _ w :=
    (hasDerivAt_id' _).fun_div ((hasDerivAt_id' _).add_const f) (by positivity)
  rw [hder.deriv]
  ring

end InverseNarrowWidthEffectChargeSharing
